import Mathlib

/-!
# Emission and absorption factors in multiphonon decay of an adsorbate vibration

A harmonic stretch vibration of an adsorbate is weakly coupled to a bath of independent harmonic modes at temperature T > 0. It relaxes through a single channel, in which one stretch quantum is exchanged for two or three bath quanta, one in each of two or three distinct modes. The mode frequencies ωᵢ add up to the stretch frequency, and the frequencies and the coupling do not depend on temperature.

The symbols n1, n2 and n3 are the mean thermal occupations of the bath modes, nᵢ = 1/[exp(ħωᵢ/kT) − 1], with k Boltzmann's constant. The product of the factors 1 + nᵢ is the emission factor, and the product of the nᵢ is the absorption factor. In this model, emission factor minus absorption factor is the energy relaxation rate at T divided by its value at zero temperature.
-/

open Real

namespace EmissionAndAbsorptionFactorsInMultiphonon

/-- For two bath modes, the emission factor minus the absorption factor equals one plus the sum of the two occupations. -/
theorem two_mode_emission_sub_absorption_eq_one_add_occupations (n1 n2 : ℝ) (hn1 : 0 < n1) (hn2 : 0 < n2) :
    (1 + n1) * (1 + n2) - n1 * n2 = 1 + n1 + n2 := by
  ring

/-- For three bath modes, the emission factor minus the absorption factor equals the sum of the three products (1 + n2)(1 + n3), n1(1 + n3) and n1·n2. -/
theorem three_mode_emission_sub_absorption_eq_sum_of_products (n1 n2 n3 : ℝ) (hn1 : 0 < n1) (hn2 : 0 < n2) (hn3 : 0 < n3) :
    (1 + n1) * (1 + n2) * (1 + n3) - n1 * n2 * n3 = (1 + n2) * (1 + n3) + n1 * (1 + n3) + n1 * n2 := by
  ring

end EmissionAndAbsorptionFactorsInMultiphonon
